import Mathlib

/-!
# Threshold tail from Gaussian placement and exponential noise

The threshold voltage of a cell in a programmed level is μ + G + X. The placement error G is Gaussian with mean zero and standard deviation s > 0; g is a value of G. The independent noise shift X ≥ 0 is exponential with mean L > 0. A cell is misread when its threshold exceeds a reference at μ + v. For g ≤ v, the Gaussian density at g is weighted by exp(−(v − g)/L), the probability that noise carries the cell across the reference. The far tail of the misread probability is A(v) = exp(−v/L + s²/(2L²)). For an allowed error probability 0 < p < 1, put t = ln(1/p) > 0. Solving A(v) = p gives the margin v_A = s²/(2L) + L·t. Its distance beyond s²/L, in units of s, is z_A = t·L/s − s/(2L).
-/

open Real

namespace ThresholdTailFromGaussianPlacementAnd

/-- The exponent −g²/(2s²) − (v − g)/L of the noise-weighted placement density equals the exponent of a Gaussian in g of the same width s centred at s²/L, plus the term −v/L + s²/(2L²), which does not depend on g. -/
theorem noise_weighted_gaussian_exponent_complete_square (s L v g : ℝ) (hs : 0 < s) (hL : 0 < L) :
    (-g ^ 2) / (2 * s ^ 2) - (v - g) / L = (-(g - s ^ 2 / L) ^ 2) / (2 * s ^ 2) - v / L + s ^ 2 / (2 * L ^ 2) := by
  field_simp
  ring

/-- At fixed placement spread s and fixed t = ln(1/p), the derivative of the margin v_A = s²/(2L) + L·t with respect to the noise mean L equals (s/L)·z_A, where z_A = t·L/s − s/(2L). -/
theorem margin_derivative_wrt_noise_mean (s L t : ℝ) (hs : 0 < s) (hL : 0 < L) (ht : 0 < t) :
    deriv (fun L ↦ s ^ 2 / (2 * L) + L * t) L = s / L * (t * L / s - s / (2 * L)) := by
  have hder : HasDerivAt (fun L ↦ s ^ 2 / (2 * L) + L * t) _ L :=
    ((hasDerivAt_const _ (s ^ 2)).fun_div ((hasDerivAt_id' _).const_mul 2) (by positivity)).fun_add ((hasDerivAt_id' _).mul_const t)
  rw [hder.deriv]
  field_simp
  ring

end ThresholdTailFromGaussianPlacementAnd
